import Mathlib

/-!
# Gap growth during reset: initial gap and mean arrival times in a four-level model

During reset of a resistive memory cell, a gap g opens between a filament tip and an electrode. At constant voltage and temperature it is assumed to obey dg/dt = uu·exp(−g/ls), where uu is the speed prefactor, ls the slowing length and gs the gap at t = 0. The gap law is g(t) = gs + ls·ln(1 + t/t₀), with t₀ = (ls/uu)·exp(gs/ls).

In the four-level model, three sites of length a are emptied in order and not refilled. The random step from level n to n + 1 has rate k₀/qsⁿ, where qs = exp(a/ls) is the ratio of successive mean dwell times. The symbol tau = 1/k₀ is the mean dwell time in level 0. Starting there, the mean arrival times at levels 1, 2 and 3 are t₁ = tau, t₂ = tau·(1 + qs) and t₃ = tau·(1 + qs + qs²).
-/

open Real

namespace GapGrowthDuringResetInitialGap

/-- At t = 0, the gap law gs + ls·ln(1 + t/t₀) gives the initial gap gs. -/
theorem gap_law_at_time_zero_eq_initial_gap (ls uu gs : ℝ) (hls : 0 < ls) (huu : 0 < uu) (hgs : 0 < gs) :
    gs + ls * log (1 + 0 / (ls / uu * exp (gs / ls))) = gs := by
  norm_num

/-- The mean arrival times t₁ = tau, t₂ = tau·(1 + qs) and t₃ = tau·(1 + qs + qs²) satisfy t₃ = t₂²/t₁ − t₂ + t₁. -/
theorem third_mean_arrival_time_from_first_two (qs tau : ℝ) (hqs : 0 < qs) (htau : 0 < tau) :
    tau * (1 + qs + qs ^ 2) = (tau * (1 + qs)) ^ 2 / tau - tau * (1 + qs) + tau := by
  field_simp
  ring

end GapGrowthDuringResetInitialGap
